import Mathlib

/-!
# Factorisation of energy denominators for disconnected diagram parts

In Rayleigh–Schrödinger perturbation theory about a Hartree–Fock determinant, the interval after each vertex supplies −1/(total excitation energy); intervals that return to the reference are projected out. Two diagram parts share no line, so their excitation energies add. Each part keeps its internal vertex order, while their relative time order varies.

For open parts A and B, a1 and a2 are the excitation energies of A after its first and second vertex, and b1 and b2 those of B. Orders such as AAB are read from first to last, and their common sign is omitted.

In an unlinked fourth-order energy diagram, each of two closed parts creates and then removes a double excitation. There, a is the excitation energy of the part owning the last vertex, and b is that of the other part. All these energies are positive.
-/

open Real

namespace FactorisationOfEnergyDenominatorsForDisconnected

/-- For two vertices in A and one in B, the products of reciprocal excitation energies for the orders AAB, ABA and BAA, which share the final denominator a2 + b1, sum to 1/(a1·a2·b1). -/
theorem three_time_orders_sum_factorises (a1 a2 b1 : ℝ) (ha1 : 0 < a1) (ha2 : 0 < a2) (hb1 : 0 < b1) :
    (1 / (a1 * a2) + 1 / (a1 * (a1 + b1)) + 1 / (b1 * (a1 + b1))) / (a2 + b1) = 1 / (a1 * a2 * b1) := by
  field_simp
  ring

/-- For two vertices in each part, the products of reciprocal excitation energies for the orders AABB, ABAB, ABBA, BAAB, BABA and BBAA, which share the final denominator a2 + b2, sum to 1/(a1·a2·b1·b2). -/
theorem six_time_orders_sum_factorises (a1 a2 b1 b2 : ℝ) (ha1 : 0 < a1) (ha2 : 0 < a2) (hb1 : 0 < b1) (hb2 : 0 < b2) :
    (1 / (a1 * a2 * (a2 + b1)) + 1 / (a1 * (a1 + b1) * (a2 + b1)) + 1 / (a1 * (a1 + b1) * (a1 + b2)) + 1 / (b1 * (a1 + b1) * (a2 + b1)) + 1 / (b1 * (a1 + b1) * (a1 + b2)) + 1 / (b1 * b2 * (a1 + b2))) / (a2 + b2) = 1 / (a1 * a2 * b1 * b2) := by
  field_simp
  ring

/-- The two time orders of an unlinked fourth-order diagram with interval energies (a, a + b, a) and (b, a + b, a) have denominator factors that sum to −1/(a²·b), including the minus sign from the three intervals. -/
theorem unlinked_fourth_order_denominators_factorise (a b : ℝ) (ha : 0 < a) (hb : 0 < b) :
    -(1 / (a ^ 2 * (a + b)) + 1 / (a * b * (a + b))) = (-1) / (a ^ 2 * b) := by
  field_simp
  ring

end FactorisationOfEnergyDenominatorsForDisconnected
